import Mathlib

/-!
# Polarisation of a gas sphere and of a pair of molecules

A homogeneous gas of relative permittivity er fills a sphere in vacuum, and a uniform static field Ef is applied. The polarisation P of the sphere is uniform and adds the depolarising field −P/(3ε₀) to Ef, which gives the macroscopic field inside.

In an isolated pair of identical molecules, each responds as an isotropic point polarisability with polarisability volume al (the polarisability divided by 4πε₀). At separation r the coupling parameter is q = al/r³. The molecules polarise each other, so the polarisability volume of the pair is 2·al/(1 − 2q) along the pair axis and 2·al/(1 + q) in each of the two perpendicular directions.
-/

open Real

namespace PolarisationOfAGasSphereAnd

/-- The polarisation P = 3ε₀(er − 1)/(er + 2)·Ef satisfies P = ε₀(er − 1)E, where E = Ef − P/(3ε₀) is the macroscopic field inside the sphere. -/
theorem sphere_polarisation_satisfies_field_relation (er Ef : ℝ) (her : 0 < er) (hEf : 0 < Ef) :
    (er - 1) * (Ef - 3 * (er - 1) / (er + 2) * Ef / 3) = 3 * (er - 1) / (er + 2) * Ef := by
  field_simp
  ring

/-- The orientational average of the pair's polarisability volume exceeds that of two separate molecules by 4·al·q²/((1 − 2q)(1 + q)). -/
theorem orientation_averaged_pair_excess_polarisability (al q : ℝ) (hal : 0 < al) (hq : 0 < q) (hne : 1 - 2 * q ≠ 0)
    (hne1 : (1 - 2 * q) * (1 + q) ≠ 0) :
    (2 * al / (1 - 2 * q) + 2 * 2 * al / (1 + q)) / 3 - 2 * al = 4 * al * q ^ 2 / ((1 - 2 * q) * (1 + q)) := by
  field_simp
  ring

end PolarisationOfAGasSphereAnd
